import Mathlib

/-!
# Occupancy of an interface state during and after a DLTS filling pulse

In constant-capacitance deep-level transient spectroscopy (DLTS), interface states of a metal–oxide–semiconductor capacitor on n-type silicon are filled by a pulse and then empty. The states are independent, have degeneracy factor 1 and exchange electrons with the conduction band alone. Feedback fixes the band bending, so after the pulse a state has a constant emission rate en and a constant capture rate cc. Its occupancy f obeys df/dt = −en·f + cc·(1 − f), with equilibrium value cc/(en + cc), and the state is taken to be full when the pulse ends. The pulse itself starts from equilibrium and holds a constant capture rate rho. Emission during it is neglected, so df/dt = rho·(1 − f). The time tt counts from the end of the pulse for the emptying, and from its start for the filling. All rates and tt are positive.
-/

open Real

namespace OccupancyOfAnInterfaceStateDuring

/-- The occupancy after the pulse, f = cc/(en + cc) + en/(en + cc)·exp(−(en + cc)·tt), satisfies the rate equation for emission and capture: its derivative with respect to tt equals −en·f + cc·(1 − f). -/
theorem emptying_transient_satisfies_rate_equation (en cc tt : ℝ) (hen : 0 < en) (hcc : 0 < cc) (htt : 0 < tt) :
    deriv (fun tt ↦ cc / (en + cc) + en / (en + cc) * exp ((-(en + cc)) * tt)) tt = (-en) * (cc / (en + cc) + en / (en + cc) * exp ((-(en + cc)) * tt)) + cc * (1 - cc / (en + cc) - en / (en + cc) * exp ((-(en + cc)) * tt)) := by
  have hder : HasDerivAt (fun tt ↦ cc / (en + cc) + en / (en + cc) * exp ((-(en + cc)) * tt)) _ tt :=
    (((hasDerivAt_id' _).const_mul (-(en + cc))).exp.const_mul (en / (en + cc))).const_add (cc / (en + cc))
  rw [hder.deriv]
  field_simp
  ring

/-- The occupancy during the pulse, f = cc/(en + cc) + en/(en + cc)·(1 − exp(−rho·tt)), satisfies the rate equation for capture alone: its derivative with respect to tt equals rho·(1 − f). -/
theorem filling_transient_satisfies_capture_equation (rho en cc tt : ℝ) (hrho : 0 < rho) (hen : 0 < en) (hcc : 0 < cc) (htt : 0 < tt) :
    deriv (fun tt ↦ cc / (en + cc) + en / (en + cc) * (1 - exp ((-rho) * tt))) tt = rho * (1 - cc / (en + cc) - en / (en + cc) * (1 - exp ((-rho) * tt))) := by
  have hder : HasDerivAt (fun tt ↦ cc / (en + cc) + en / (en + cc) * (1 - exp ((-rho) * tt))) _ tt :=
    ((((hasDerivAt_id' _).const_mul (-rho)).exp.const_sub 1).const_mul (en / (en + cc))).const_add (cc / (en + cc))
  rw [hder.deriv]
  field_simp
  ring

end OccupancyOfAnInterfaceStateDuring
